import Mathlib

/-!
# Sensitivity and recovery of the virtual-gate resistance in an AlN/GaN transistor

In an AlN/GaN transistor, electrons trapped uniformly on the surface beside the gate form a virtual gate and partly deplete the two-dimensional electron gas beneath it. The premises are that each trapped electron removes one channel electron, that the mobility is constant, and that the traps empty by first-order emission without recapture.

The filling fraction is the trapped sheet density divided by the channel sheet density before trapping. In the sensitivity theorem, f is this fraction; in the recovery theorem, f is its initial value and s is the time divided by the emission time constant. The added resistance is measured in units of the strip's resistance before trapping: it is f / (1 − f) in the first case and 1 / (exp(s) / f − 1) in the second.
-/

open Real

namespace SensitivityAndRecoveryOfTheVirtual

/-- The logarithmic derivative of the added resistance with respect to the logarithm of the filling fraction f is 1 / (1 − f). -/
theorem log_sensitivity_of_added_resistance_to_filling_fraction (f : ℝ) (hf : 0 < f) (hne : 1 - f ≠ 0) :
    f * deriv (fun f ↦ log (f / (1 - f))) f = 1 / (1 - f) := by
  have hder : HasDerivAt (fun f ↦ log (f / (1 - f))) _ f :=
    ((hasDerivAt_id' _).fun_div ((hasDerivAt_id' _).const_sub 1) hne).log (by positivity)
  rw [hder.deriv]
  field_simp
  ring

/-- As the traps empty, the fractional decay rate of the added resistance with respect to the scaled time s is 1 / (1 − f exp(−s)), where f is the initial filling fraction. -/
theorem fractional_decay_rate_of_added_resistance (s f : ℝ) (hs : 0 < s) (hf : 0 < f) (hne : exp s / f - 1 ≠ 0)
    (hne1 : 1 - f * exp (-s) ≠ 0) :
    -deriv (fun s ↦ log (1 / (exp s / f - 1))) s = 1 / (1 - f * exp (-s)) := by
  have hder : HasDerivAt (fun s ↦ log (1 / (exp s / f - 1))) _ s :=
    ((hasDerivAt_const _ 1).fun_div (((hasDerivAt_id' _).exp.div_const f).sub_const 1) hne).log (by positivity)
  rw [hder.deriv]
  simp only [Real.exp_add, Real.exp_sub, Real.exp_neg]
  field_simp
  ring

end SensitivityAndRecoveryOfTheVirtual
